import Mathlib

/-!
# Station times in a re-entrant production line

Lots start as a Poisson stream of rate r and follow a fixed route, revisiting single-tool, first-come-first-served stations with unlimited queues and independent exponential processing times. A station with work content w (visits × mean processing time) has utilisation rw < 1. The station time, a lot's mean time there over all visits, is taken as w/(1 − rw). The largest work content is w_b.

In station_time_pole_form, q is w, p is w_b, and y is the spare capacity 1 − rw_b.
In nonbottleneck_time_near_capacity, y is the spare capacity and p the station's capacity margin w_b/w − 1.
In station_time_derivative_in_work, x is r and p is w.
In station_time_imbalance_split, p is the mean utilisation rw̄, with w̄ the work content averaged over stations, and z is the relative excess w/w̄ − 1.
-/

open Real

namespace StationTimesInAReEntrant

/-- The station time, written with utilisation (1 − y)q/p, equals the bottleneck work content p divided by the sum of the spare capacity y and the station's capacity margin p/q − 1. -/
theorem station_time_pole_form (y p q : ℝ) (hy : 0 < y) (hp : 0 < p) (hq : 0 < q) (hne : 1 - (1 - y) * q / p ≠ 0)
    (hne1 : y + p / q - 1 ≠ 0) :
    q / (1 - (1 - y) * q / p) = p / (y + p / q - 1) := by
  field_simp
  ring

/-- For positive spare capacity y and positive capacity margin p, the station time in units of w_b, 1/(y + p), equals its value at capacity 1/p, minus the linear term y/p², plus the exact remainder y²/(p²(y + p)). -/
theorem nonbottleneck_time_near_capacity (y p : ℝ) (hy : 0 < y) (hp : 0 < p) :
    1 / (y + p) = 1 / p - y / p ^ 2 + y ^ 2 / (p ^ 2 * (y + p)) := by
  field_simp
  ring

/-- At fixed start rate x, the derivative of the station time p/(1 − xp) with respect to the work content p is 1/(1 − xp)². -/
theorem station_time_derivative_in_work (x p : ℝ) (hx : 0 < x) (hp : 0 < p) (hne : 1 - x * p ≠ 0) (hne1 : (1 - x * p) ^ 2 ≠ 0) :
    deriv (fun p ↦ p / (1 - x * p)) p = 1 / (1 - x * p) ^ 2 := by
  have hder : HasDerivAt (fun p ↦ p / (1 - x * p)) _ p :=
    (hasDerivAt_id' _).fun_div (((hasDerivAt_id' _).const_mul x).const_sub 1) hne
  rw [hder.deriv]
  ring

/-- For a station with above-average work content (z > 0), the station time in units of w̄ splits exactly into the balanced value 1/(1 − p), the linear term z/(1 − p)², and the remainder pz²/((1 − p)²(1 − p − pz)), provided the denominators are nonzero. -/
theorem station_time_imbalance_split (z p : ℝ) (hz : 0 < z) (hp : 0 < p) (hne : 1 - p * (1 + z) ≠ 0) (hne1 : 1 - p ≠ 0)
    (hne2 : (1 - p) ^ 2 ≠ 0) (hne3 : (1 - p) ^ 2 * (1 - p - p * z) ≠ 0) :
    (1 + z) / (1 - p * (1 + z)) = 1 / (1 - p) + z / (1 - p) ^ 2 + p * z ^ 2 / ((1 - p) ^ 2 * (1 - p - p * z)) := by
  grind

end StationTimesInAReEntrant
